import Mathlib

/-!
# Gain and beam lengthening of a chevron thermal actuator at optimum tilt

Two identical slender beams, clamped to rigid anchors, meet at an apex. Each has length L and in-plane width w and is tilted by an angle q from the line through the anchors. Heating gives each beam a mean thermal strain ε, and the apex moves by d perpendicular to that line. The apex does not rotate and carries no external load. In linear elasticity the gain is d/(εL) = sin q / (r² + (1 − r²) sin² q), where r = w/L. For r² < 1/2 the gain is largest at sin q = r/√(1 − r²), the optimum tilt. The theorems take this value of sin q as given and evaluate expressions there.
-/

open Real

namespace GainAndBeamLengtheningOfA

/-- At sin q = r/√(1 − r²), the gain d/(εL) equals 1/(2r√(1 − r²)). -/
theorem gain_at_optimum_tilt (r : ℝ) (hr : 0 < r) (hne : r ^ 2 + (1 - r ^ 2) * (r / √(1 - r ^ 2)) ^ 2 ≠ 0)
    (hne1 : √(1 - r ^ 2) ≠ 0) (hne2 : 2 * r * √(1 - r ^ 2) ≠ 0) :
    r / √(1 - r ^ 2) / (r ^ 2 + (1 - r ^ 2) * (r / √(1 - r ^ 2)) ^ 2) = 1 / (2 * r * √(1 - r ^ 2)) := by
  grind

/-- At sin q = r/√(1 − r²), the gain times sin q, which is the actual lengthening of a beam divided by its free thermal lengthening εL, equals 1/(2(1 − r²)). -/
theorem lengthening_fraction_at_optimum_tilt (r : ℝ) (hr : 0 < r) (hne : r ^ 2 + (1 - r ^ 2) * (r / √(1 - r ^ 2)) ^ 2 ≠ 0)
    (hne1 : √(1 - r ^ 2) ≠ 0) (hne2 : 2 * (1 - r ^ 2) ≠ 0) :
    r / √(1 - r ^ 2) / (r ^ 2 + (1 - r ^ 2) * (r / √(1 - r ^ 2)) ^ 2) * (r / √(1 - r ^ 2)) = 1 / (2 * (1 - r ^ 2)) := by
  grind

end GainAndBeamLengtheningOfA
